import Mathlib

/-!
# Critical radius of a GeO-filled void at the Ge/GeO₂ interface

Ge and GeO₂ react at their interface to form GeO gas, which fills a spherical void in the oxide. The GeO is an ideal gas, the only gas in the void, and stays at its equilibrium pressure P. The oxide is incompressible and flows viscously; its inertia and weight are neglected, as is the recession of the void wall through consumption of oxide.

The void has radius r, and s is the surface tension between oxide and gas. The external pressure is called Q in the first theorem and x in the second. The net pressure driving growth is P − Q − 2s/r. If P exceeds the external pressure, the net pressure vanishes at the critical radius, which is 2s/(P − x) in the notation of the second theorem.
-/

open Real

namespace CriticalRadiusOfAGeoFilled

/-- The derivative of the net pressure P − Q − 2s/r with respect to the void radius r is 2s/r². -/
theorem deriv_net_pressure_wrt_radius (r P Q s : ℝ) (hr : 0 < r) (hP : 0 < P) (hQ : 0 < Q) (hs : 0 < s) :
    deriv (fun r ↦ P - Q - 2 * s / r) r = 2 * s / r ^ 2 := by
  have hder : HasDerivAt (fun r ↦ P - Q - 2 * s / r) _ r :=
    ((hasDerivAt_const _ (2 * s)).fun_div (hasDerivAt_id' _) (by positivity)).const_sub (P - Q)
  rw [hder.deriv]
  ring

/-- The derivative of the critical-radius expression 2s/(P − x) with respect to the external pressure x is 2s/(P − x)², provided that x differs from P. -/
theorem deriv_critical_radius_wrt_external_pressure (x P s : ℝ) (hx : 0 < x) (hP : 0 < P) (hs : 0 < s) (hne : P - x ≠ 0)
    (hne1 : (P - x) ^ 2 ≠ 0) :
    deriv (fun x ↦ 2 * s / (P - x)) x = 2 * s / (P - x) ^ 2 := by
  have hder : HasDerivAt (fun x ↦ 2 * s / (P - x)) _ x :=
    (hasDerivAt_const _ (2 * s)).fun_div ((hasDerivAt_id' _).const_sub P) hne
  rw [hder.deriv]
  ring

end CriticalRadiusOfAGeoFilled
